import Mathlib

/-!
# Trap-assisted and direct tunnelling through an insulating layer

Electrons cross an insulating layer of thickness d between two metal electrodes. The barrier is rectangular, the bias is low, and k is the decay constant of a wave function at the Fermi level.

A single-level trap holds at most one electron. It exchanges electrons with the left electrode in the capture time ta and with the right electrode in the emission time tb. The electrodes' Fermi functions at its level are fL and fR. Its occupation p obeys the rate equation dp/dt = (fL − p)/ta − (p − fR)/tb.

Direct tunnelling is a parallel channel. The Landauer formula, with transmission exp(−2d√(k² + k⊥²)) at transverse wave vector k⊥, gives a conductance per area G proportional to (1 + 2kd) exp(−2kd)/d². The theorems take this form as given and omit the constant prefactor, which does not affect derivatives of ln G. All variables are positive.
-/

open Real

namespace TrapAssistedAndDirectTunnellingThrough

/-- At the trap occupation p = (fL·tb + fR·ta)/(ta + tb), the net inflow from the left electrode equals the net outflow to the right electrode. -/
theorem trap_inflow_eq_outflow_at_steady_occupation (ta tb fL fR : ℝ) (hta : 0 < ta) (htb : 0 < tb) (hfL : 0 < fL) (hfR : 0 < fR) :
    (fL - (fL * tb + fR * ta) / (ta + tb)) / ta = ((fL * tb + fR * ta) / (ta + tb) - fR) / tb := by
  field_simp
  ring

/-- At the steady occupation, the net electron flow from the left electrode into the trap is the difference fL − fR of the Fermi functions divided by the sum of the capture and emission times. -/
theorem steady_trap_flow_eq_fermi_difference_div_total_time (ta tb fL fR : ℝ) (hta : 0 < ta) (htb : 0 < tb) (hfL : 0 < fL) (hfR : 0 < fR) :
    (fL - (fL * tb + fR * ta) / (ta + tb)) / ta = (fL - fR) / (ta + tb) := by
  field_simp
  ring

/-- At fixed decay constant k, the direct-tunnelling conductance satisfies −∂ln G/∂d = 2/d + 4k²d/(1 + 2kd). -/
theorem neg_deriv_log_direct_conductance_wrt_thickness (d k : ℝ) (hd : 0 < d) (hk : 0 < k) :
    -deriv (fun d ↦ log ((1 + 2 * k * d) * exp ((-2) * k * d) / d ^ 2)) d = 2 / d + 4 * k ^ 2 * d / (1 + 2 * k * d) := by
  have hder : HasDerivAt (fun d ↦ log ((1 + 2 * k * d) * exp ((-2) * k * d) / d ^ 2)) _ d :=
    (((((hasDerivAt_id' _).const_mul (2 * k)).const_add 1).fun_mul ((hasDerivAt_id' _).const_mul ((-2) * k)).exp).fun_div ((hasDerivAt_id' _).fun_pow 2) (by positivity)).log (by positivity)
  rw [hder.deriv]
  field_simp
  ring

/-- At fixed thickness d, the direct-tunnelling conductance satisfies −∂ln G/∂k = 4kd²/(1 + 2kd). -/
theorem neg_deriv_log_direct_conductance_wrt_decay_constant (d k : ℝ) (hd : 0 < d) (hk : 0 < k) :
    -deriv (fun k ↦ log ((1 + 2 * k * d) * exp ((-2) * k * d) / d ^ 2)) k = 4 * k * d ^ 2 / (1 + 2 * k * d) := by
  have hder : HasDerivAt (fun k ↦ log ((1 + 2 * k * d) * exp ((-2) * k * d) / d ^ 2)) _ k :=
    ((((((hasDerivAt_id' _).const_mul 2).mul_const d).const_add 1).fun_mul (((hasDerivAt_id' _).const_mul (-2)).mul_const d).exp).div_const (d ^ 2)).log (by positivity)
  rw [hder.deriv]
  field_simp
  ring

/-- The expression 2/d + 4k²d/(1 + 2kd) for −∂ln G/∂d equals twice the decay constant plus the correction 2/d − 2k/(1 + 2kd). -/
theorem direct_thickness_slope_eq_twice_decay_constant_add_correction (d k : ℝ) (hd : 0 < d) (hk : 0 < k) :
    2 / d + 4 * k ^ 2 * d / (1 + 2 * k * d) = 2 * k + 2 / d - 2 * k / (1 + 2 * k * d) := by
  field_simp
  ring

end TrapAssistedAndDirectTunnellingThrough
